import Mathlib

/-!
# Dilution of a saturated precursor gas before a cold spot

A carrier gas leaves a source saturated with precursor vapour. Dilution gas is fully mixed in before the stream reaches a cold spot. The flow is steady, the gases are ideal, and the number of precursor molecules in the gas is conserved up to the cold spot.

Fc is the molar flow of carrier gas through the source. Pb and Pc are the total pressures in the source headspace and at the cold spot; P is their common value when they are equal. pb and pc are the saturation pressures of the precursor at the source temperature and at the cold-spot temperature. The source delivers the precursor flow Fc·pb/(Pb − pb).

For the saturation pressure as a function of temperature, T is the absolute temperature, T0 the absolute source temperature, and L the constant molar enthalpy of vaporisation or sublimation divided by the gas constant.
-/

open Real

namespace DilutionOfASaturatedPrecursorGas

/-- With the dilution flow Fc·(D − 1), where D = pb/(Pb − pb)·(Pc − pc)/pc, the partial pressure of the precursor at the cold spot equals its saturation pressure pc there. -/
theorem partial_pressure_eq_saturation_at_threshold_dilution (Fc pb pc Pb Pc : ℝ) (hFc : 0 < Fc) (hpb : 0 < pb) (hpc : 0 < pc) (hPb : 0 < Pb)
    (hPc : 0 < Pc)
    (hne : Fc + Fc * (pb / (Pb - pb) * (Pc - pc) / pc - 1) + Fc * pb / (Pb - pb) ≠ 0)
    (hne1 : Pb - pb ≠ 0) :
    Pc * (Fc * pb / (Pb - pb)) / (Fc + Fc * (pb / (Pb - pb) * (Pc - pc) / pc - 1) + Fc * pb / (Pb - pb)) = pc := by
  grind

/-- At equal total pressures P, the threshold ratio of dilution flow to carrier flow, pb·(P − pc)/(pc·(P − pb)) − 1, equals pb/pc − 1 multiplied by P/(P − pb). -/
theorem threshold_dilution_ratio_at_equal_pressures (pb pc P : ℝ) (hpb : 0 < pb) (hpc : 0 < pc) (hP : 0 < P) (hne : pc * (P - pb) ≠ 0)
    (hne1 : P - pb ≠ 0) :
    pb * (P - pc) / (pc * (P - pb)) - 1 = P / (P - pb) * (pb / pc - 1) := by
  field_simp
  ring

/-- The ratio of the saturation pressure at T to that at T0, given by exp(−L·(1/T − 1/T0)), has a derivative with respect to T equal to L/T² times the ratio itself. This is the Clausius–Clapeyron equation for a constant enthalpy and a negligible molar volume of the condensed phase. -/
theorem saturation_pressure_ratio_satisfies_clausius_clapeyron (T T0 L : ℝ) (hT : 0 < T) (hT0 : 0 < T0) (hL : 0 < L) :
    deriv (fun T ↦ exp ((-L) * (1 / T - 1 / T0))) T = L / T ^ 2 * exp ((-L) * (1 / T - 1 / T0)) := by
  have hder : HasDerivAt (fun T ↦ exp ((-L) * (1 / T - 1 / T0))) _ T :=
    ((((hasDerivAt_const _ 1).fun_div (hasDerivAt_id' _) (by positivity)).sub_const (1 / T0)).const_mul (-L)).exp
  rw [hder.deriv]
  ring

end DilutionOfASaturatedPrecursorGas
